import Mathlib

/-!
# HBr uptake by a magnesium hydroxide bed: equilibrium and outlet profile

A dry bed removes HBr from humid nitrogen by Mg(OH)₂(s) + 2 HBr(g) = MgBr₂(s) + 2 H₂O(g). The gases are ideal, the solids are pure and separate, and the bed has one temperature and one total pressure. Hs and Ss are the standard reaction enthalpy and entropy for the reaction as written, both independent of temperature; Ts is the temperature and Rg the gas constant. S0 is the square root of the equilibrium constant at the bed temperature, equal to the ratio of water to HBr pressure at equilibrium. W0 and X0 are the inlet partial pressures of water and HBr, n is the bed length in transfer units, and sol is the HBr partial pressure at length n. Each HBr removed yields one H₂O. The net uptake per transfer unit is assumed equal to the HBr pressure minus its equilibrium value over the local water pressure.
-/

open Real

namespace HbrUptakeByAMagnesiumHydroxide

/-- The logarithm of the square root of the equilibrium constant has the temperature derivative Hs/(2·Rg·Ts²). Half the reaction enthalpy enters. -/
theorem deriv_log_sqrt_equilibrium_constant_temperature (Hs Ss Ts Rg : ℝ) (hSs : 0 < Ss) (hTs : 0 < Ts) (hRg : 0 < Rg) :
    deriv (fun Ts ↦ log (exp ((-(Hs - Ts * Ss)) / (2 * Rg * Ts)))) Ts = Hs / (2 * Rg * Ts ^ 2) := by
  have hder : HasDerivAt (fun Ts ↦ log (exp ((-(Hs - Ts * Ss)) / (2 * Rg * Ts)))) _ Ts :=
    ((((hasDerivAt_id' _).mul_const Ss).const_sub Hs).fun_neg.fun_div ((hasDerivAt_id' _).const_mul (2 * Rg)) (by positivity)).exp.log (by positivity)
  rw [hder.deriv]
  field_simp
  ring

/-- The derivative of the exponential HBr pressure profile with respect to bed length n is −(sol − (W0 + X0 − sol)/S0), as the uptake rate law requires. -/
theorem hbr_profile_satisfies_rate_law (n S0 W0 X0 sol : ℝ) (hn : 0 < n) (hS0 : 0 < S0) (hW0 : 0 < W0) (hX0 : 0 < X0)
    (esol : sol = (W0 + X0) / (1 + S0) + (X0 - (W0 + X0) / (1 + S0)) * exp ((-(1 + 1 / S0)) * n)) :
    deriv (fun n ↦ (W0 + X0) / (1 + S0) + (X0 - (W0 + X0) / (1 + S0)) * exp ((-(1 + 1 / S0)) * n)) n = -(sol - (W0 + X0 - sol) / S0) := by
  subst esol
  have hder : HasDerivAt (fun n ↦ (W0 + X0) / (1 + S0) + (X0 - (W0 + X0) / (1 + S0)) * exp ((-(1 + 1 / S0)) * n)) _ n :=
    (((hasDerivAt_id' _).const_mul (-(1 + 1 / S0))).exp.const_mul (X0 - (W0 + X0) / (1 + S0))).const_add ((W0 + X0) / (1 + S0))
  rw [hder.deriv]
  field_simp
  ring

/-- At bed length zero, the HBr pressure profile equals the inlet HBr pressure X0. -/
theorem hbr_profile_at_zero_length_eq_inlet_pressure (S0 W0 X0 : ℝ) (hS0 : 0 < S0) (hW0 : 0 < W0) (hX0 : 0 < X0) :
    (W0 + X0) / (1 + S0) + (X0 - (W0 + X0) / (1 + S0)) * exp ((-(1 + 1 / S0)) * 0) = X0 := by
  norm_num

end HbrUptakeByAMagnesiumHydroxide
